import Mathlib

/-!
# Stillinger–Weber energies of cubic structures and the threshold for diamond

Stillinger–Weber atoms at zero temperature and pressure interact with Z equidistant nearest neighbours only. Energies are in units of the pair well depth. The bond weight u = g(r)/g(r₀) is the three-body radial factor relative to its value at the pair minimum r₀. The pair energy is u²−2u+dl, with departure dl = 0 wherever dl is absent. The energy per atom is Z(u²−2u+dl)/2 + Lam·S·u², where Lam = λg(r₀)², λ is the three-body strength, and S = Σ(cos θ+1/3)² over bond pairs at angle θ.

Sg is any positive S. Sc = 2Z(Z−4)/9 is S for the cubic structures diamond, simple cubic, bcc and fcc (Z = 4, 6, 8, 12). Diamond's energy is −2. For dl = 0 the relaxed weight is Z/(Z+2·Lam·S): ugen in general, us for cubic structures (with energy Es), ubcc for bcc. Lgen is the Lam giving energy −2 at fixed u.
-/

open Real

namespace StillingerWeberEnergiesOfCubicStructures

/-- For a cubic structure with nonzero angular sum, the value (Z−4)/(2·Sc) of Lam at which it ties with diamond when its bonds are frozen at r₀ equals 9/(4Z). -/
theorem frozen_bond_threshold (Z Sc : ℝ) (hZ : 0 < Z) (hne : 2 * Sc ≠ 0) (eSc : Sc = 2 * Z * (Z - 4) / 9) :
    (Z - 4) / (2 * Sc) = 9 / (4 * Z) := by
  subst eSc
  grind

/-- At the bond weight ugen = Z/(Z+2·Lam·Sg), the pair and three-body energies per atom add up to −Z·ugen/2. -/
theorem energy_at_relaxed_weight (Lam Sg Z ugen : ℝ) (hLam : 0 < Lam) (hSg : 0 < Sg) (hZ : 0 < Z)
    (eugen : ugen = Z / (Z + 2 * Lam * Sg)) :
    Z * (ugen ^ 2 - 2 * ugen) / 2 + Lam * Sg * ugen ^ 2 = (-Z) * ugen / 2 := by
  subst eugen
  field_simp
  ring

/-- The relaxed bond weight of bcc (Z = 8) is 1/(1+16·Lam/9). -/
theorem bcc_relaxed_weight (Lam ubcc : ℝ) (hLam : 0 < Lam) (hne : 8 + 2 * Lam * (2 * 8 * (8 - 4) / 9) ≠ 0)
    (eubcc : ubcc = 8 / (8 + 2 * Lam * (2 * 8 * (8 - 4) / 9))) :
    ubcc = 1 / (1 + 16 * Lam / 9) := by
  subst eubcc
  field_simp
  ring

/-- The relaxed energy per atom of bcc minus that of diamond is 2(16·Lam−9)/(16·Lam+9). -/
theorem bcc_minus_diamond_energy (Lam : ℝ) (hLam : 0 < Lam) (hne : 8 + 2 * Lam * (2 * 8 * (8 - 4) / 9) ≠ 0) :
    (-8) * (8 / (8 + 2 * Lam * (2 * 8 * (8 - 4) / 9))) / 2 + 2 = 2 * (16 * Lam - 9) / (16 * Lam + 9) := by
  field_simp
  ring

/-- The relaxed energy per atom of a cubic structure obeys −1/Es = 8·Lam/9 + (2/Z)(1−16·Lam/9). -/
theorem cubic_reciprocal_relaxed_energy (Lam Z Sc us Es : ℝ) (hLam : 0 < Lam) (hZ : 0 < Z) (hne : Z + 2 * Lam * Sc ≠ 0)
    (hne1 : Es ≠ 0) (eSc : Sc = 2 * Z * (Z - 4) / 9) (eus : us = Z / (Z + 2 * Lam * Sc))
    (eEs : Es = (-Z) * us / 2) :
    (-1) / Es = 8 * Lam / 9 + 2 / Z * (1 - 16 * Lam / 9) := by
  subst eEs eus eSc
  field_simp
  ring

/-- At Lam = 9/16 the relaxed energy per atom of a cubic structure is −2, that of diamond, whatever its coordination number Z. -/
theorem cubic_energy_equals_diamond_at_nine_sixteenths (Z : ℝ) (hZ : 0 < Z) (hne : Z + 2 * (9 / 16) * (2 * Z * (Z - 4) / 9) ≠ 0) :
    (-Z) * (Z / (Z + 2 * (9 / 16) * (2 * Z * (Z - 4) / 9))) / 2 = -2 := by
  grind

/-- At Lam = 9/16 the relaxed bond weight of a cubic structure is 4/Z. -/
theorem cubic_relaxed_weight_at_nine_sixteenths (Z : ℝ) (hZ : 0 < Z) (hne : Z + 2 * (9 / 16) * (2 * Z * (Z - 4) / 9) ≠ 0) :
    Z / (Z + 2 * (9 / 16) * (2 * Z * (Z - 4) / 9)) = 4 / Z := by
  grind

/-- The expression Z − Z(Z−1)/3, which is the squared length of the sum of Z unit bond vectors with mutual cosines −1/3, equals Z(4−Z)/3. -/
theorem tetrahedral_bond_sum_factorization (Z : ℝ) (hZ : 0 < Z) :
    Z - Z * (Z - 1) / 3 = Z * (4 - Z) / 3 := by
  ring

/-- The amount Zu − Zu²/2 − 2 by which the pair binding energy per atom exceeds diamond's binding energy equals Z(Z−4)u²/8 − (Zu−4)²/8. -/
theorem pair_binding_excess_square_identity (u Z : ℝ) (hu : 0 < u) (hZ : 0 < Z) :
    Z * u - Z * u ^ 2 / 2 - 2 = Z * (Z - 4) * u ^ 2 / 8 - (Z * u - 4) ^ 2 / 8 := by
  ring

/-- For a cubic structure with Z ≠ 4, bond weight u and pair-energy departure dl, the value of Lam at which it ties with diamond is 9/16 − 9(Zu−4)²/(16Z(Z−4)u²) − 9·dl/(4(Z−4)u²). -/
theorem crossing_coupling_for_general_pair_function (u dl Z Sc Lgen : ℝ) (hu : 0 < u) (hZ : 0 < Z) (hne : Sc * u ^ 2 ≠ 0)
    (hne1 : 16 * Z * (Z - 4) * u ^ 2 ≠ 0) (hne2 : 4 * (Z - 4) * u ^ 2 ≠ 0)
    (eSc : Sc = 2 * Z * (Z - 4) / 9)
    (eLgen : Lgen = ((-2) - Z * (u ^ 2 - 2 * u + dl) / 2) / (Sc * u ^ 2)) :
    Lgen = 9 / 16 - 9 * (Z * u - 4) ^ 2 / (16 * Z * (Z - 4) * u ^ 2) - 9 * dl / (4 * (Z - 4) * u ^ 2) := by
  subst eLgen eSc
  grind

/-- With the bond weight held at 4/Z, a cubic structure with Z ≠ 4 ties with diamond at Lam = 9/16 − 9Z²·dl/(64(Z−4)), where dl is the pair-energy departure at that weight. -/
theorem crossing_coupling_at_weight_four_over_z (dl Z : ℝ) (hZ : 0 < Z) (hne : 2 * Z * (Z - 4) / 9 * (4 / Z) ^ 2 ≠ 0)
    (hne1 : 64 * (Z - 4) ≠ 0) :
    ((-2) - Z * ((4 / Z) ^ 2 - 2 * (4 / Z) + dl) / 2) / (2 * Z * (Z - 4) / 9 * (4 / Z) ^ 2) = 9 / 16 - 9 * Z ^ 2 * dl / (64 * (Z - 4)) := by
  grind

end StillingerWeberEnergiesOfCubicStructures
